import Mathlib

/-!
# Cathode field and field gradient during Cu ion drift across a dielectric gap

Cu ions drift without diffusion, at constant mobility muS, through an initially ion-free dielectric of width dS between planar electrodes held at voltage vS from time zero. The anode is an unlimited ion source with zero field. The following expressions, taken as given, apply until the first ions reach the cathode.

The cathode field at time tS is EcS = (vS/dS)/u, where u = 1 − muS·vS·tS/(2·dS²). The variable w is u evaluated at the earlier time when a given ion left the anode. At time tS this ion feels the field 1/u − 1/w, in units of vS/dS. Its distance from the anode, in units of dS, is −2·log(u) + 2·log(w) − 2(w−u)/w, with log the natural logarithm.
-/

open Real

namespace CathodeFieldAndFieldGradientDuring

/-- Where its denominator is nonzero, the expression for the cathode field has the time derivative muS·EcS²/(2·dS). -/
theorem cathode_field_rate_eq_mobility_mul_sq_div_twice_gap (muS vS dS tS EcS : ℝ) (hmuS : 0 < muS) (hvS : 0 < vS) (hdS : 0 < dS) (htS : 0 < tS)
    (hne : 1 - muS * vS * tS / (2 * dS ^ 2) ≠ 0)
    (eEcS : EcS = vS / dS / (1 - muS * vS * tS / (2 * dS ^ 2))) :
    deriv (fun tS ↦ vS / dS / (1 - muS * vS * tS / (2 * dS ^ 2))) tS = muS * EcS ^ 2 / (2 * dS) := by
  subst eEcS
  have hder : HasDerivAt (fun tS ↦ vS / dS / (1 - muS * vS * tS / (2 * dS ^ 2))) _ tS :=
    (hasDerivAt_const _ (vS / dS)).fun_div ((((hasDerivAt_id' _).const_mul (muS * vS)).div_const (2 * dS ^ 2)).const_sub 1) hne
  rw [hder.deriv]
  field_simp
  ring

/-- At time zero the expression for the cathode field equals vS/dS, the voltage divided by the gap width. -/
theorem initial_cathode_field_eq_voltage_div_gap (muS vS dS : ℝ) (hmuS : 0 < muS) (hvS : 0 < vS) (hdS : 0 < dS)
    (hne : 1 - muS * vS * 0 / (2 * dS ^ 2) ≠ 0) :
    vS / dS / (1 - muS * vS * 0 / (2 * dS ^ 2)) = vS / dS := by
  ring

/-- At fixed u, the w-derivative of the scaled field at an ion divided by the w-derivative of its scaled position, which is the field gradient in units of vS/dS², equals 1/(2(w − u)). This holds for positive, distinct u and w where the derivative of the position is nonzero. -/
theorem scaled_field_gradient_behind_front (u w : ℝ) (hu : 0 < u) (hw : 0 < w)
    (hne : deriv (fun w ↦ (-2) * log u + 2 * log w - 2 * (w - u) / w) w ≠ 0)
    (hne1 : 2 * (w - u) ≠ 0) :
    deriv (fun w ↦ 1 / u - 1 / w) w / deriv (fun w ↦ (-2) * log u + 2 * log w - 2 * (w - u) / w) w = 1 / (2 * (w - u)) := by
  have hder1 : HasDerivAt (fun w ↦ 1 / u - 1 / w) _ w :=
    ((hasDerivAt_const _ 1).fun_div (hasDerivAt_id' _) (by positivity)).const_sub (1 / u)
  have hder2 : HasDerivAt (fun w ↦ (-2) * log u + 2 * log w - 2 * (w - u) / w) _ w :=
    ((((hasDerivAt_id' _).log (by positivity)).const_mul 2).const_add ((-2) * log u)).fun_sub ((((hasDerivAt_id' _).sub_const u).const_mul 2).fun_div (hasDerivAt_id' _) (by positivity))
  rw [hder1.deriv, hder2.deriv]
  field_simp
  ring

end CathodeFieldAndFieldGradientDuring
